import Mathlib

/-!
# Core and end-layer flow in a melt driven by a rotating magnetic field

A conducting melt of constant density fills a closed upright cylinder of height hh and is driven by a rotating horizontal magnetic field. The mean flow is steady and axisymmetric. The core turns rigidly at angular velocity Wm, so its azimuthal velocity is Wm·r at distance r from the axis. Its radial velocity is uc = al·r, where al is a constant rate, and its axial velocity is al·(hh − 2z) at height z above the lower end plate.

In the layer at the lower plate, x is the height divided by √(ν/Wm), with ν the kinematic viscosity. Fp is a trial profile of the radial velocity divided by Wm·r, negative for inward flow. The matching axial velocity, divided by √(ν·Wm), is 2 − 2(1 + x)·exp(−x).
-/

open Real

namespace CoreAndEndLayerFlowIn

/-- For the core's azimuthal velocity Wm·r and radial velocity uc, the inertial terms u ∂v/∂r and uv/r add up to 2·Wm·uc. -/
theorem azimuthal_inertia_of_rigidly_rotating_core (r Wm al uc : ℝ) (hr : 0 < r) (hWm : 0 < Wm) (hal : 0 < al) (euc : uc = al * r) :
    uc * deriv (fun r ↦ Wm * r) r + uc * Wm * r / r = 2 * Wm * uc := by
  subst euc
  have hder : HasDerivAt (fun r ↦ Wm * r) _ r :=
    (hasDerivAt_id' _).const_mul Wm
  rw [hder.deriv]
  field_simp
  ring

/-- The radial velocity al·r and the axial velocity al·(hh − 2z) together have zero divergence. -/
theorem core_flow_satisfies_continuity (r z al hh : ℝ) (hr : 0 < r) (hz : 0 < z) (hal : 0 < al) (hhh : 0 < hh) :
    deriv (fun r ↦ r * (al * r)) r / r + deriv (fun z ↦ al * (hh - 2 * z)) z = 0 := by
  have hder1 : HasDerivAt (fun r ↦ r * (al * r)) _ r :=
    (hasDerivAt_id' _).fun_mul ((hasDerivAt_id' _).const_mul al)
  have hder2 : HasDerivAt (fun z ↦ al * (hh - 2 * z)) _ z :=
    (((hasDerivAt_id' _).const_mul 2).const_sub hh).const_mul al
  rw [hder1.deriv, hder2.deriv]
  field_simp
  ring

/-- For the trial radial profile Fp = −x·exp(−x), the axial profile 2 − 2(1 + x)·exp(−x) has the derivative −2·Fp with respect to x, as continuity in the end layer requires. -/
theorem trial_layer_profiles_satisfy_continuity (x Fp : ℝ) (hx : 0 < x) (eFp : Fp = (-x) * exp (-x)) :
    deriv (fun x ↦ 2 - 2 * (1 + x) * exp (-x)) x = (-2) * Fp := by
  subst eFp
  have hder : HasDerivAt (fun x ↦ 2 - 2 * (1 + x) * exp (-x)) _ x :=
    ((((hasDerivAt_id' _).const_add 1).const_mul 2).fun_mul (hasDerivAt_id' _).fun_neg.exp).const_sub 2
  rw [hder.deriv]
  ring

end CoreAndEndLayerFlowIn
